import Mathlib

/-!
# Relativistic round magnetic lens: corrected voltage, propagator phase and voltage dependence of the focal length

An electron (mass ms, charge −qs), accelerated through the voltage Uv, travels paraxially along z through a static, rotationally symmetric magnetic field with axial value B(z). cs is the speed of light, Us = Uv(1 + qs·Uv/(2·ms·cs²)) the relativistically corrected voltage, and gs the Lorentz factor. B is proportional to the coil current Iv, with ∫B² dz = Kc·Iv². The thin-lens focal length is taken as fs = 8·ms·Us/(qs·Kc·Iv²).

In the frame rotating with the beam, rays obey ρ″ + qs·B²ρ/(8·ms·Us) = 0, where primes mean d/dz. The solutions g, h start at the object plane with g = h′ = 1, g′ = h = 0, so gh′ − g′h = 1. At the observation plane, gv, hv, gp are g, h, g′. x0 and x are one transverse rotating-frame coordinate in the object and observation planes. The propagator's phase is pS/ħ, with p the momentum.
-/

open Real

namespace RelativisticRoundMagneticLensCorrectedVoltage

/-- The squared relativistic momentum (E² − ms²·cs⁴)/cs² of an electron with energy E = ms·cs² + qs·Uv equals 2·ms·qs·Us. -/
theorem momentum_sq_eq_two_mass_charge_corrected_voltage (ms qs cs Uv Us : ℝ) (hms : 0 < ms) (hqs : 0 < qs) (hcs : 0 < cs) (hUv : 0 < Uv)
    (eUs : Us = Uv * (1 + qs * Uv / (2 * ms * cs ^ 2))) :
    ((ms * cs ^ 2 + qs * Uv) ^ 2 - ms ^ 2 * cs ^ 4) / cs ^ 2 = 2 * ms * qs * Us := by
  subst eUs
  field_simp
  ring

/-- For positive gv, hv and gp, the part of S belonging to one transverse coordinate, with h′ written as (1 + gp·hv)/gv, equals gv·(x0 − x/gv)²/(2·hv) + gp·x²/(2·gv). -/
theorem propagator_phase_completed_square (x x0 gv hv gp : ℝ) (hgv : 0 < gv) (hhv : 0 < hv) (hgp : 0 < gp) :
    (gv * x0 ^ 2 - 2 * x * x0 + (1 + gp * hv) * x ^ 2 / gv) / (2 * hv) = gv * (x0 - x / gv) ^ 2 / (2 * hv) + gp * x ^ 2 / (2 * gv) := by
  field_simp
  ring

/-- At fixed coil current, the logarithmic derivative (Uv/fs)·dfs/dUv of the thin-lens focal length with respect to the accelerating voltage equals (1 + qs·Uv/(ms·cs²))/(1 + qs·Uv/(2·ms·cs²)). -/
theorem thin_lens_focal_length_voltage_coefficient (ms qs cs Uv Iv Kc Us fs : ℝ) (hms : 0 < ms) (hqs : 0 < qs) (hcs : 0 < cs) (hUv : 0 < Uv)
    (hIv : 0 < Iv) (hKc : 0 < Kc) (eUs : Us = Uv * (1 + qs * Uv / (2 * ms * cs ^ 2)))
    (efs : fs = 8 * ms * Us / (qs * Kc * Iv ^ 2)) :
    Uv * deriv (fun Uv ↦ 8 * ms * (Uv * (1 + qs * Uv / (2 * ms * cs ^ 2))) / (qs * Kc * Iv ^ 2)) Uv / fs = (1 + qs * Uv / (ms * cs ^ 2)) / (1 + qs * Uv / (2 * ms * cs ^ 2)) := by
  subst efs eUs
  have hder : HasDerivAt (fun Uv ↦ 8 * ms * (Uv * (1 + qs * Uv / (2 * ms * cs ^ 2))) / (qs * Kc * Iv ^ 2)) _ Uv :=
    (((hasDerivAt_id' _).fun_mul ((((hasDerivAt_id' _).const_mul qs).div_const (2 * ms * cs ^ 2)).const_add 1)).const_mul (8 * ms)).div_const (qs * Kc * Iv ^ 2)
  rw [hder.deriv]
  field_simp
  ring

/-- In terms of the Lorentz factor gs = 1 + qs·Uv/(ms·cs²), the logarithmic derivative (Uv/fs)·dfs/dUv of the thin-lens focal length at fixed coil current equals 2·gs/(gs + 1). -/
theorem thin_lens_voltage_coefficient_via_lorentz_factor (ms qs cs Uv Iv Kc Us fs gs : ℝ) (hms : 0 < ms) (hqs : 0 < qs) (hcs : 0 < cs)
    (hUv : 0 < Uv) (hIv : 0 < Iv) (hKc : 0 < Kc)
    (eUs : Us = Uv * (1 + qs * Uv / (2 * ms * cs ^ 2)))
    (efs : fs = 8 * ms * Us / (qs * Kc * Iv ^ 2)) (egs : gs = 1 + qs * Uv / (ms * cs ^ 2)) :
    Uv * deriv (fun Uv ↦ 8 * ms * (Uv * (1 + qs * Uv / (2 * ms * cs ^ 2))) / (qs * Kc * Iv ^ 2)) Uv / fs = 2 * gs / (gs + 1) := by
  subst egs efs eUs
  have hder : HasDerivAt (fun Uv ↦ 8 * ms * (Uv * (1 + qs * Uv / (2 * ms * cs ^ 2))) / (qs * Kc * Iv ^ 2)) _ Uv :=
    (((hasDerivAt_id' _).fun_mul ((((hasDerivAt_id' _).const_mul qs).div_const (2 * ms * cs ^ 2)).const_add 1)).const_mul (8 * ms)).div_const (qs * Kc * Iv ^ 2)
  rw [hder.deriv]
  field_simp
  ring

end RelativisticRoundMagneticLensCorrectedVoltage
